import Mathlib

/-!
# Effective thermal conductivity of a weakly inhomogeneous solid: the second-order formula and coated spheres

Steady, source-free Fourier conduction in a statistically isotropic solid without interface resistance gives, to second order, the effective conductivity kmean − vv/(3·kmean), with kmean and vv the local conductivity's mean and variance. Its bounds are kmean − vv/(3·kedge), kedge being the smallest or largest local conductivity. (G1, G2, G3) is the mean of −∇T (T: temperature), (p1, p2, p3) a wave vector, (x, y, z) position.

Phases A and B have conductivities phaseA, phaseB, difference tt = phaseA − phaseB, and volume fractions frac, 1 − frac. A coated sphere (conductivities kcore, kshell; core volume fraction frac; contrast factor bet) leaves the field undisturbed in a host of conductivity khost, whose formula is taken as given. Media filled with such spheres have conductivity symOne (A cores, contrast factor betOne) or symTwo (B cores, betTwo); formOne and formTwo are the corresponding expressions through mean and variance.
-/

open Real

namespace EffectiveThermalConductivityOfAWeakly

/-- For a conductivity modulation cos(p·r) whose wave vector p has positive components, the first-order field disturbance g₁ = −cos(p·r) p (p·G)/(|p|² kmean) has a curl with zero z component: the y derivative of its x component equals the x derivative of its y component. -/
theorem first_order_field_curl_z_vanishes (x y z G1 G2 G3 p1 p2 p3 kmean : ℝ) (hp1 : 0 < p1) (hp2 : 0 < p2) (hp3 : 0 < p3)
    (hkmean : 0 < kmean) :
    deriv (fun y ↦ (-cos (p1 * x + p2 * y + p3 * z)) * p1 * (p1 * G1 + p2 * G2 + p3 * G3) / ((p1 ^ 2 + p2 ^ 2 + p3 ^ 2) * kmean)) y = deriv (fun x ↦ (-cos (p1 * x + p2 * y + p3 * z)) * p2 * (p1 * G1 + p2 * G2 + p3 * G3) / ((p1 ^ 2 + p2 ^ 2 + p3 ^ 2) * kmean)) x := by
  have hder1 : HasDerivAt (fun y ↦ (-cos (p1 * x + p2 * y + p3 * z)) * p1 * (p1 * G1 + p2 * G2 + p3 * G3) / ((p1 ^ 2 + p2 ^ 2 + p3 ^ 2) * kmean)) _ y :=
    ((((((hasDerivAt_id' _).const_mul p2).const_add (p1 * x)).add_const (p3 * z)).cos.fun_neg.mul_const p1).mul_const (p1 * G1 + p2 * G2 + p3 * G3)).div_const ((p1 ^ 2 + p2 ^ 2 + p3 ^ 2) * kmean)
  have hder2 : HasDerivAt (fun x ↦ (-cos (p1 * x + p2 * y + p3 * z)) * p2 * (p1 * G1 + p2 * G2 + p3 * G3) / ((p1 ^ 2 + p2 ^ 2 + p3 ^ 2) * kmean)) _ x :=
    ((((((hasDerivAt_id' _).const_mul p1).add_const (p2 * y)).add_const (p3 * z)).cos.fun_neg.mul_const p2).mul_const (p1 * G1 + p2 * G2 + p3 * G3)).div_const ((p1 ^ 2 + p2 ^ 2 + p3 ^ 2) * kmean)
  rw [hder1.deriv, hder2.deriv]
  ring

/-- The bound kmean − vv/(3·kedge) minus the second-order conductivity kmean − vv/(3·kmean) equals vv·(kedge − kmean)/(3·kmean·kedge). -/
theorem bound_minus_second_order_conductivity (kmean kedge vv : ℝ) (hkmean : 0 < kmean) (hkedge : 0 < kedge) (hvv : 0 < vv) :
    kmean - vv / (3 * kedge) - (kmean - vv / (3 * kmean)) = vv * (kedge - kmean) / (3 * kmean * kedge) := by
  field_simp
  ring

/-- For two phases with volume fractions frac and 1 − frac and conductivity difference tt, the variance of the conductivity is frac·(1 − frac)·tt². -/
theorem two_phase_conductivity_variance (tt kmean frac phaseA phaseB : ℝ) (hkmean : 0 < kmean) (hfrac : 0 < frac)
    (ephaseA : phaseA = kmean + (1 - frac) * tt) (ephaseB : phaseB = kmean - frac * tt) :
    frac * (phaseA - kmean) ^ 2 + (1 - frac) * (phaseB - kmean) ^ 2 = frac * (1 - frac) * tt ^ 2 := by
  subst ephaseB ephaseA
  ring

/-- With bet = (kcore − kshell)/(kcore + 2·kshell), the host conductivity kshell·(1 + 2·frac·bet)/(1 − frac·bet) of a coated sphere equals kshell + 3·frac·kshell·(kcore − kshell)/(3·kshell + (1 − frac)·(kcore − kshell)), provided the denominators are nonzero. -/
theorem coated_sphere_host_conductivity_eq_shell_plus_correction (kcore kshell frac bet khost : ℝ) (hkcore : 0 < kcore) (hkshell : 0 < kshell)
    (hfrac : 0 < frac) (hne : 1 - frac * bet ≠ 0)
    (hne1 : 3 * kshell + (1 - frac) * (kcore - kshell) ≠ 0)
    (ebet : bet = (kcore - kshell) / (kcore + 2 * kshell))
    (ekhost : khost = kshell * (1 + 2 * frac * bet) / (1 - frac * bet)) :
    khost = kshell + 3 * frac * kshell * (kcore - kshell) / (3 * kshell + (1 - frac) * (kcore - kshell)) := by
  subst ekhost ebet
  grind

/-- For cores of phase A in shells of phase B, the coated-sphere conductivity equals kmean minus the variance frac·(1 − frac)·tt² divided by 3·kmean + (1 − 4·frac)·tt, provided the denominators are nonzero. -/
theorem phase_a_cores_conductivity_via_mean_and_variance (tt kmean frac formOne phaseA phaseB betOne symOne : ℝ) (hkmean : 0 < kmean)
    (hfrac : 0 < frac) (hne : 3 * kmean + (1 - 4 * frac) * tt ≠ 0)
    (hne1 : phaseA + 2 * phaseB ≠ 0) (hne2 : 1 - frac * betOne ≠ 0)
    (eformOne : formOne = kmean - frac * (1 - frac) * tt ^ 2 / (3 * kmean + (1 - 4 * frac) * tt))
    (ephaseA : phaseA = kmean + (1 - frac) * tt) (ephaseB : phaseB = kmean - frac * tt)
    (ebetOne : betOne = (phaseA - phaseB) / (phaseA + 2 * phaseB))
    (esymOne : symOne = phaseB * (1 + 2 * frac * betOne) / (1 - frac * betOne)) :
    symOne = formOne := by
  subst esymOne ebetOne ephaseB ephaseA eformOne
  grind

/-- For cores of phase B, with volume fraction 1 − frac, in shells of phase A, the coated-sphere conductivity equals kmean minus the variance frac·(1 − frac)·tt² divided by 3·kmean + (3 − 4·frac)·tt, provided the denominators are nonzero. -/
theorem phase_b_cores_conductivity_via_mean_and_variance (tt kmean frac formTwo phaseA phaseB betTwo symTwo : ℝ) (hkmean : 0 < kmean)
    (hfrac : 0 < frac) (hne : 3 * kmean + (3 - 4 * frac) * tt ≠ 0)
    (hne1 : phaseB + 2 * phaseA ≠ 0) (hne2 : 1 - (1 - frac) * betTwo ≠ 0)
    (eformTwo : formTwo = kmean - frac * (1 - frac) * tt ^ 2 / (3 * kmean + (3 - 4 * frac) * tt))
    (ephaseA : phaseA = kmean + (1 - frac) * tt) (ephaseB : phaseB = kmean - frac * tt)
    (ebetTwo : betTwo = (phaseB - phaseA) / (phaseB + 2 * phaseA))
    (esymTwo : symTwo = phaseA * (1 + 2 * (1 - frac) * betTwo) / (1 - (1 - frac) * betTwo)) :
    symTwo = formTwo := by
  subst esymTwo ebetTwo ephaseB ephaseA eformTwo
  grind

end EffectiveThermalConductivityOfAWeakly
